import Mathlib

/-!
# Self-inhibited copper deposition in a stirred cell

Copper grows from Cu(hfac)L gas, L being vinyltrimethylsilane, in two surface steps: Cu(hfac)L + * ⇌ Cu(hfac)* + L and 2 Cu(hfac)* → Cu + Cu(hfac)₂ + 2 *. The cell is isothermal and perfectly stirred, its gas is ideal, and the feed contains no free L. Sites fill independently, L does not occupy them, ligand exchange is at equilibrium, and the second step is irreversible.

The equilibrium constant of the exchange step is k, t is the fraction of filled sites, y = 1/t, and Xt is the fraction of the fed precursor that is converted. Both q and Dt denote the Damköhler number 2rM/F, with r the reaction rate of a doubly filled site pair, M the amount of site pairs in moles and F the molar feed rate of precursor.
-/

open Real

namespace SelfInhibitedCopperDepositionInA

/-- Written in the shifted variable y − 1/3, the cubic for the reciprocal filled fraction y has no quadratic term. -/
theorem inverse_coverage_cubic_without_quadratic_term (k q y : ℝ) (hk : 0 < k) (hq : 0 < q) (hy : 0 < y) :
    (y - 1) * (y ^ 2 - q) - q / k = (y - 1 / 3) ^ 3 - (q + 1 / 3) * (y - 1 / 3) - (2 / 27 + q / k - 2 * q / 3) := by
  ring

/-- If the conversion follows from the filled fraction through the exchange equilibrium, the exchange constant equals Xt/(1 − Xt) times t/(1 − t). -/
theorem exchange_constant_from_conversion_and_coverage (k t Xt : ℝ) (hk : 0 < k) (ht : 0 < t) (hne : t + k * (1 - t) ≠ 0)
    (hne1 : (1 - Xt) * (1 - t) ≠ 0) (eXt : Xt = k * (1 - t) / (t + k * (1 - t))) :
    Xt * t / ((1 - Xt) * (1 - t)) = k := by
  subst eXt
  grind

/-- The conversion and the Damköhler number, both expressed through the filled fraction, satisfy the precursor balance over the stirred cell. -/
theorem coverage_parametrization_satisfies_cell_balance (k t Dt Xt : ℝ) (hk : 0 < k) (ht : 0 < t) (hne : t ^ 2 * (t + k * (1 - t)) ≠ 0)
    (hne1 : t + k * (1 - t) ≠ 0) (hne2 : Xt + k * (1 - Xt) ≠ 0)
    (eDt : Dt = k * (1 - t) / (t ^ 2 * (t + k * (1 - t))))
    (eXt : Xt = k * (1 - t) / (t + k * (1 - t))) :
    Dt * (k * (1 - Xt) / (Xt + k * (1 - Xt))) ^ 2 = Xt := by
  subst eXt eDt
  field_simp
  ring

/-- The unconverted fraction times k√Dt, written as a function of the filled fraction t at fixed k, has the derivative 1 − 3/(2k) with respect to t at t = 0. -/
theorem scaled_unconverted_fraction_slope_at_zero_coverage (k : ℝ) (hk : 0 < k) (hne : k + (1 - k) * 0 ≠ 0) :
    deriv (fun t ↦ √(1 - t) * (√(k / (k + (1 - k) * t))) ^ 3) 0 = 1 - 3 / (2 * k) := by
  have hder : HasDerivAt (fun t ↦ √(1 - t) * (√(k / (k + (1 - k) * t))) ^ 3) _ 0 :=
    (((hasDerivAt_id' _).const_sub 1).sqrt (by positivity)).fun_mul ((((hasDerivAt_const _ k).fun_div (((hasDerivAt_id' _).const_mul (1 - k)).const_add k) (by positivity)).sqrt (by positivity)).fun_pow 3)
  rw [hder.deriv]
  grind

end SelfInhibitedCopperDepositionInA
